import Mathlib

/-!
# Two algebraic steps towards the Debye induction energy

The permanent charges of one molecule produce a field that induces a dipole in another; the orientation-averaged energy change is the Debye induction energy.

In the first theorem, a is a scalar polarisability, Ef the strength of a fixed field, and p a dipole moment along that field. The dipole's energy is the stored work p²/(2a) plus the field energy −p·Ef.

In the second, four unit charges sit at the tetrahedron vertices s = a(1,1,1), a(1,−1,−1), a(−1,1,−1), a(−1,−1,1), so a is half the edge of the enclosing cube. x, y, z are the components of the direction n towards the partner molecule. The octupole potential has the angular factor f₃ = Σ[(5/2)(n·s)³ − (3/2)|s|²(n·s)], summed over the charges. The octupole moment Ω is 5/2 times the sum of each charge's three coordinates multiplied together, here (5/2)·4a³. All variables are taken positive.
-/

open Real

namespace TwoAlgebraicStepsTowardsTheDebye

/-- The energy p²/(2a) − p·Ef of a dipole in a polarisable molecule equals (p − a·Ef)²/(2a) − a·Ef²/2. -/
theorem induced_dipole_energy_completed_square (p a Ef : ℝ) (hp : 0 < p) (ha : 0 < a) (hEf : 0 < Ef) :
    p ^ 2 / (2 * a) - p * Ef = (p - a * Ef) ^ 2 / (2 * a) - a * Ef ^ 2 / 2 := by
  field_simp
  ring

/-- For four unit charges at the vertices of a regular tetrahedron, the cubic terms (5/2)(n·s)³ of the octupole's angular factor add up to 6Ω·xyz, with Ω = (5/2)·4a³. -/
theorem tetrahedral_octupole_cubic_terms_sum_to_xyz (a x y z : ℝ) (ha : 0 < a) (hx : 0 < x) (hy : 0 < y) (hz : 0 < z) :
    5 / 2 * a ^ 3 * ((x + y + z) ^ 3 + (x - y - z) ^ 3 + (y - x - z) ^ 3 + (z - x - y) ^ 3) = 6 * (5 / 2 * 4 * a ^ 3) * x * y * z := by
  ring

end TwoAlgebraicStepsTowardsTheDebye
